import Mathlib

/-!
# Steady ion-driven etching with competing etchant and inhibitor adsorption

Etchant and inhibitor atoms compete for the bare sites of a solid surface. Only ion impacts remove atoms, in proportion to the coverages, and a removed inhibitor atom takes no solid atom along. The coverages are steady.

On a fully bare surface, u and w are the uptake fluxes of etchant and inhibitor (arriving flux times sticking probability). The ion flux is g. One ion removes p solid atoms at full etchant coverage, or q inhibitor atoms at full inhibitor coverage, and each removed solid atom takes n etchant atoms with it, all on average. The ratios of uptake to clearing are xs = u/(n p g) for the etchant and ys = w/(q g) for the inhibitor. The bare fraction of sites is 1/den with den = 1 + xs + ys, and rate = (u/n)/den is the flux of removed solid atoms.
-/

open Real

namespace SteadyIonDrivenEtchingWithCompeting

/-- When the inhibitor uptake flux of a bare surface is q g + q u/(n p), the formula for the flux of removed solid atoms gives half its inhibitor-free value (u/n)/(1 + xs). -/
theorem etch_rate_halved_at_inhibitor_uptake (u n p q g xs : ℝ) (hu : 0 < u) (hn : 0 < n) (hp : 0 < p) (hq : 0 < q) (hg : 0 < g)
    (exs : xs = u / (n * p * g)) :
    u / n / (1 + u / (n * p * g) + (q * g + q * u / (n * p)) / (q * g)) = u / n / (2 * (1 + xs)) := by
  subst exs
  field_simp
  ring

/-- When the ion flux equals u/(n p) + w/q, the formula for the flux of removed solid atoms gives half of u/n. -/
theorem etch_rate_at_half_saturation_ion_flux (u w n p q : ℝ) (hu : 0 < u) (hw : 0 < w) (hn : 0 < n) (hp : 0 < p) (hq : 0 < q) :
    u / n / (1 + u / (n * p * (u / (n * p) + w / q)) + w / (q * (u / (n * p) + w / q))) = u / (2 * n) := by
  field_simp
  ring

/-- The reciprocal of the flux of removed solid atoms is the sum of three terms: n/u, 1/(p g) and n w/(u q g). Only the last contains the inhibitor uptake. -/
theorem reciprocal_etch_rate_eq_sum (u w n p q g xs ys den rate : ℝ) (hu : 0 < u) (hw : 0 < w) (hn : 0 < n) (hp : 0 < p)
    (hq : 0 < q) (hg : 0 < g) (exs : xs = u / (n * p * g)) (eys : ys = w / (q * g))
    (eden : den = 1 + xs + ys) (erate : rate = u / n / den) :
    1 / rate = n / u + 1 / (p * g) + n * w / (u * q * g) := by
  subst erate eden eys exs
  field_simp

end SteadyIonDrivenEtchingWithCompeting
